import Mathlib

/-!
# Superexchange in Ni–O–Ni from two non-orthogonal determinants

Four electrons occupy orthonormal orbitals dL, dR (nickel, level 0) and p (oxygen, level es), with Ni–O hopping element −ts, nickel on-site repulsion Us and charge-transfer energy Ds = Us − es. Determinant A has spin-up orbitals dL + mu·dR and p + lam·dR, and spin-down orbitals with L and R interchanged; B has the spins reversed. The overlaps are ⟨A|A⟩ = nu² and ⟨A|B⟩ = sig².

ESs and ETs are the energies of the singlet A+B and the triplet A−B, and z4 is the singlet energy through fourth order in ts, all measured from 2·es. wAB is ⟨A|nO(nL+nR)|B⟩, where nL, nO, nR are site occupations. The energy expressions and the contributions to wAB come from Löwdin's cofactor rules and are taken as given. The abbreviations ws, rs, qs and taus are defined in the hypotheses.
-/

open Real

namespace SuperexchangeInNiONiFrom

/-- For positive lam and mu, the same-spin contribution 4·mu·sig and the opposite-spin contribution 8·mu·(mu − lam²) to ⟨A|nO(nL+nR)|B⟩ add up to 4·mu·(4·mu − 3·lam²). -/
theorem same_and_opposite_spin_contributions_sum (lam mu sig wAB : ℝ) (hlam : 0 < lam) (hmu : 0 < mu) (esig : sig = 2 * mu - lam ^ 2)
    (ewAB : wAB = 4 * mu * (4 * mu - 3 * lam ^ 2)) :
    4 * mu * sig + 8 * mu * (mu - lam ^ 2) = wAB := by
  subst ewAB esig
  ring

/-- For positive parameters with mu ≠ 1, the triplet energy 2·ws/(nu − sig) equals taus, which depends on lam and mu only through the ratio rs = lam/(1 − mu). -/
theorem triplet_energy_depends_on_single_mixing_ratio (lam mu ts Us es nu sig ws ETs rs qs taus : ℝ) (hlam : 0 < lam) (hmu : 0 < mu)
    (hts : 0 < ts) (hUs : 0 < Us) (hes : 0 < es) (hne : nu - sig ≠ 0) (hne1 : 1 - mu ≠ 0)
    (hne2 : 1 + 2 * rs ^ 2 ≠ 0) (enu : nu = 1 + lam ^ 2 + mu ^ 2)
    (esig : sig = 2 * mu - lam ^ 2)
    (ews : ws = (Us - es) * lam ^ 2 - 2 * ts * lam * (1 - mu))
    (eETs : ETs = 2 * ws / (nu - sig)) (ers : rs = lam / (1 - mu))
    (eqs : qs = 1 / (1 + 2 * rs ^ 2))
    (etaus : taus = 2 * qs * ((Us - es) * rs ^ 2 - 2 * ts * rs)) :
    ETs = taus := by
  subst etaus eqs ers eETs ews esig enu
  field_simp
  ring

/-- For positive parameters with mu ≠ 1, the singlet energy equals [2·taus·ξ² + (Us/2)·(η − qs·ξ)²]/(ξ² + η²), where ξ = nu − sig and η = nu + sig. -/
theorem singlet_energy_as_ratio_of_quadratic_forms (lam mu ts Us es nu sig ws ESs rs qs taus : ℝ) (hlam : 0 < lam) (hmu : 0 < mu)
    (hts : 0 < ts) (hUs : 0 < Us) (hes : 0 < es) (hne : nu ^ 2 + sig ^ 2 ≠ 0)
    (hne1 : 1 - mu ≠ 0) (hne2 : 1 + 2 * rs ^ 2 ≠ 0)
    (hne3 : (nu - sig) ^ 2 + (nu + sig) ^ 2 ≠ 0) (enu : nu = 1 + lam ^ 2 + mu ^ 2)
    (esig : sig = 2 * mu - lam ^ 2)
    (ews : ws = (Us - es) * lam ^ 2 - 2 * ts * lam * (1 - mu))
    (eESs : ESs = (2 * ws * (nu - sig) + 4 * Us * mu ^ 2) / (nu ^ 2 + sig ^ 2))
    (ers : rs = lam / (1 - mu)) (eqs : qs = 1 / (1 + 2 * rs ^ 2))
    (etaus : taus = 2 * qs * ((Us - es) * rs ^ 2 - 2 * ts * rs)) :
    ESs = (2 * taus * (nu - sig) ^ 2 + Us / 2 * (nu + sig - qs * (nu - sig)) ^ 2) / ((nu - sig) ^ 2 + (nu + sig) ^ 2) := by
  subst etaus eqs ers eESs ews esig enu
  field_simp
  ring

/-- The small-hopping expression for the singlet energy, 2·w₀ + 4·mu·(ts·lam − w₀) + 4·Us·mu² with w₀ = Ds·lam² − 2·ts·lam, takes the value −2·ts²/Ds − 4·ts⁴/(Us·Ds²) at lam = ts/Ds and mu = −ts²/(Us·Ds). -/
theorem fourth_order_singlet_energy_at_given_mixing (ts Us Ds z4 : ℝ) (hts : 0 < ts) (hUs : 0 < Us) (hDs : 0 < Ds)
    (ez4 : z4 = (-2) * ts ^ 2 / Ds - 4 * ts ^ 4 / (Us * Ds ^ 2)) :
    2 * (Ds * (1 / Ds * ts) ^ 2 - 2 * ts * (1 / Ds * ts)) + 4 * ((-(1 / (Us * Ds))) * ts ^ 2) * (ts * (1 / Ds * ts) - (Ds * (1 / Ds * ts) ^ 2 - 2 * ts * (1 / Ds * ts))) + 4 * Us * ((-(1 / (Us * Ds))) * ts ^ 2) ^ 2 = z4 := by
  subst ez4
  field_simp
  ring

end SuperexchangeInNiONiFrom
